import Mathlib

/-!
# Conductance of a two-cell WO₃ channel after proton insertion

A WO₃ transistor channel takes up protons from its gate electrolyte, and each proton brings one mobile electron. The channel is modelled as two cells in series, the source half and the drain half, each uniform inside. The electron mobility ms is constant, the channel length ls is fixed, and the contacts have no resistance. The conductance is read at small voltage with the protons at rest.

Charges are magnitudes: q0 is the mobile-electron charge of the whole channel before insertion, half of it in each cell, and dq is the inserted charge. The fraction ps of dq enters the source half, and 1 − ps enters the drain half. GS is the conductance of the whole channel after insertion; before insertion it is ms·q0/ls². The series formula for GS is taken as given.
-/

open Real

namespace ConductanceOfATwoCellWo

/-- The conductance after insertion minus the conductance before it equals ms·dq/ls² times the factor 1 − (2·ps − 1)²·dq/(q0 + dq). -/
theorem conductance_change_for_divided_insertion (ms ls q0 dq ps GS : ℝ) (hms : 0 < ms) (hls : 0 < ls) (hq0 : 0 < q0) (hdq : 0 < dq)
    (hps : 0 < ps)
    (eGS : GS = 4 * ms * (q0 / 2 + ps * dq) * (q0 / 2 + (1 - ps) * dq) / (ls ^ 2 * (q0 + dq))) :
    GS - ms * q0 / ls ^ 2 = ms * dq / ls ^ 2 * (1 - (2 * ps - 1) ^ 2 * dq / (q0 + dq)) := by
  subst eGS
  field_simp
  ring

/-- The derivative of the channel conductance with respect to the inserted charge dq, taken at dq = 0, is ms/ls² for every positive fraction ps. -/
theorem initial_slope_of_conductance_in_inserted_charge (ms ls q0 ps : ℝ) (hms : 0 < ms) (hls : 0 < ls) (hq0 : 0 < q0) (hps : 0 < ps)
    (hne : ls ^ 2 * (q0 + 0) ≠ 0) :
    deriv (fun dq ↦ 4 * ms * (q0 / 2 + ps * dq) * (q0 / 2 + (1 - ps) * dq) / (ls ^ 2 * (q0 + dq))) 0 = ms / ls ^ 2 := by
  have hder : HasDerivAt (fun dq ↦ 4 * ms * (q0 / 2 + ps * dq) * (q0 / 2 + (1 - ps) * dq) / (ls ^ 2 * (q0 + dq))) _ 0 :=
    (((((hasDerivAt_id' _).const_mul ps).const_add (q0 / 2)).const_mul (4 * ms)).fun_mul (((hasDerivAt_id' _).const_mul (1 - ps)).const_add (q0 / 2))).fun_div (((hasDerivAt_id' _).const_add q0).const_mul (ls ^ 2)) (by positivity)
  rw [hder.deriv]
  field_simp
  ring

end ConductanceOfATwoCellWo
